import Mathlib

/-!
# Water dose and energy cost of CF₄ abatement in a nitrogen discharge

A uniform, steady nitrogen discharge contains mole fractions xs of CF₄ and ws of water. Electrons absorb all the power, with an energy distribution independent of ws. LNs, LWs and LCs are an electron's energy loss rates per unit density of nitrogen, water and CF₄ (LCs is dissociation rate coefficient times energy per dissociation). The dry-mixture loss is L₀ = (1−xs)·LNs + xs·LCs, and bs = (LWs−LNs)/L₀. CF₃ radicals recombine at fixed rate γ or are captured irreversibly at rate κ·ws; cs = γ/κ. The energy cost per molecule destroyed is (1+bs·ws)(1+cs/ws) times the ideal cost (no extra cooling, complete capture). For bs > 0 it is least at ws = √(cs/bs). With us the water fraction divided by this optimum and sb = √(bs·cs), the relative excess over the minimum cost is sb/(1+sb)² · (us−1)²/us.
-/

open Real

namespace WaterDoseAndEnergyCostOf

/-- The electron energy loss rate per unit gas density, summed over nitrogen, water and CF₄, equals the dry-mixture loss L₀ times the cooling factor 1 + ws·(LWs − LNs)/L₀, provided L₀ is nonzero. -/
theorem electron_loss_eq_dry_loss_mul_cooling_factor (ws LNs LWs LCs xs : ℝ) (hws : 0 < ws) (hLNs : 0 < LNs) (hLWs : 0 < LWs) (hLCs : 0 < LCs)
    (hxs : 0 < xs) (hne : (1 - xs) * LNs + xs * LCs ≠ 0) :
    (1 - xs - ws) * LNs + ws * LWs + xs * LCs = ((1 - xs) * LNs + xs * LCs) * (1 + ws * (LWs - LNs) / ((1 - xs) * LNs + xs * LCs)) := by
  field_simp
  ring

/-- For positive ws, bs and cs, the derivative of the ratio of energy cost to ideal cost with respect to the water fraction ws is bs − cs/ws². -/
theorem deriv_cost_ratio_wrt_water_fraction (ws bs cs : ℝ) (hws : 0 < ws) (hbs : 0 < bs) (hcs : 0 < cs) :
    deriv (fun ws ↦ (1 + bs * ws) * (1 + cs / ws)) ws = bs - cs / ws ^ 2 := by
  have hder : HasDerivAt (fun ws ↦ (1 + bs * ws) * (1 + cs / ws)) _ ws :=
    (((hasDerivAt_id' _).const_mul bs).const_add 1).fun_mul (((hasDerivAt_const _ cs).fun_div (hasDerivAt_id' _) (by positivity)).const_add 1)
  rw [hder.deriv]
  field_simp
  ring

/-- The factor (us − 1)²/us in the relative excess cost is unchanged when the positive dose ratio us is replaced by 1/us. -/
theorem excess_cost_dose_factor_invariant_under_reciprocal (us : ℝ) (hus : 0 < us) :
    (1 / us - 1) ^ 2 / (1 / us) = (us - 1) ^ 2 / us := by
  field_simp
  ring

/-- One eighth minus the relative excess cost at twice the optimum water dose equals (1 − sb)²/(8(1 + sb)²), a nonnegative quantity. -/
theorem one_eighth_sub_excess_cost_at_double_dose (sb : ℝ) (hsb : 0 < sb) :
    1 / 8 - sb / (1 + sb) ^ 2 * (2 - 1) ^ 2 / 2 = (1 - sb) ^ 2 / (8 * (1 + sb) ^ 2) := by
  field_simp
  ring

end WaterDoseAndEnergyCostOf
